import Mathlib

/-!
# Hybrid improper polarisation in a short-circuited capacitor

A uniform hybrid improper ferroelectric film and a dielectric layer lie between connected metal plates, with the polar axis normal to the plates. Two non-polar distortions (tilts) of amplitudes Q1 and Q2 couple to the polarisation P. The energy per film volume is modelled as −A/2·(Q1² + Q2²) + B/4·(Q1⁴ + Q2⁴) + g·P·Q1·Q2 + (1 + eta)·P²/(2·chi). Here chi is the susceptibility at fixed tilts, including ε₀, and eta·P²/(2·chi) is the electrostatic energy of both layers per film volume. Wt is the part of the energy without P, and Pst is the polarisation that makes the energy stationary at fixed tilts.

The coupling ratio is r = chi·g²/B. At equilibrium Q1² = Q2²; tiltratio is this squared amplitude divided by its value at eta = 0, and pratio is the equilibrium polarisation divided by its value at eta = 0, for the same tilt signs.
-/

open Real

namespace HybridImproperPolarisationInAShort

/-- With the polarisation at its stationary value Pst, the energy equals the tilt energy Wt minus chi·g²·Q1²·Q2²/(2·(1 + eta)). -/
theorem energy_at_stationary_polarisation (Q1 Q2 A B g chi eta Pst Wt : ℝ) (hQ1 : 0 < Q1) (hQ2 : 0 < Q2) (hA : 0 < A) (hB : 0 < B)
    (hg : 0 < g) (hchi : 0 < chi) (heta : 0 < eta)
    (ePst : Pst = (-chi) * g * Q1 * Q2 / (1 + eta))
    (eWt : Wt = (-A) / 2 * (Q1 ^ 2 + Q2 ^ 2) + B / 4 * (Q1 ^ 4 + Q2 ^ 4)) :
    (-A) / 2 * (Q1 ^ 2 + Q2 ^ 2) + B / 4 * (Q1 ^ 4 + Q2 ^ 4) + g * Pst * Q1 * Q2 + (1 + eta) * Pst ^ 2 / (2 * chi) = Wt - chi * g ^ 2 * Q1 ^ 2 * Q2 ^ 2 / (2 * (1 + eta)) := by
  subst eWt ePst
  field_simp
  ring

/-- If the polarisation ratio is the ratio of squared tilt amplitudes divided by 1 + eta, it equals 1/(1 + eta/(1 − r)). -/
theorem polarisation_ratio_with_tilt_response (eta r tiltratio pratio : ℝ) (heta : 0 < eta) (hr : 0 < r) (hne : 1 - r / (1 + eta) ≠ 0)
    (hne1 : 1 + eta / (1 - r) ≠ 0) (hne2 : 1 - r ≠ 0)
    (etiltratio : tiltratio = (1 - r) / (1 - r / (1 + eta)))
    (epratio : pratio = tiltratio / (1 + eta)) :
    pratio = 1 / (1 + eta / (1 - r)) := by
  subst epratio etiltratio
  field_simp
  ring

/-- The derivative of the polarisation ratio with respect to eta, taken at eta = 0, is −1/(1 − r). -/
theorem deriv_polarisation_ratio_at_zero_eta (r : ℝ) (hr : 0 < r) (hne : 1 - r / (1 + 0) ≠ 0) (hne1 : 1 - r ≠ 0) :
    deriv (fun eta ↦ (1 - r) / (1 - r / (1 + eta)) / (1 + eta)) 0 = (-1) / (1 - r) := by
  have hder : HasDerivAt (fun eta ↦ (1 - r) / (1 - r / (1 + eta)) / (1 + eta)) _ 0 :=
    ((hasDerivAt_const _ (1 - r)).fun_div (((hasDerivAt_const _ r).fun_div ((hasDerivAt_id' _).const_add 1) (by positivity)).const_sub 1) (by positivity)).fun_div ((hasDerivAt_id' _).const_add 1) (by positivity)
  rw [hder.deriv]
  grind

/-- The derivative of the ratio of squared tilt amplitudes with respect to eta, taken at eta = 0, is −r/(1 − r). -/
theorem deriv_squared_tilt_ratio_at_zero_eta (r : ℝ) (hr : 0 < r) (hne : 1 - r / (1 + 0) ≠ 0) (hne1 : 1 - r ≠ 0) :
    deriv (fun eta ↦ (1 - r) / (1 - r / (1 + eta))) 0 = (-r) / (1 - r) := by
  have hder : HasDerivAt (fun eta ↦ (1 - r) / (1 - r / (1 + eta))) _ 0 :=
    (hasDerivAt_const _ (1 - r)).fun_div (((hasDerivAt_const _ r).fun_div ((hasDerivAt_id' _).const_add 1) (by positivity)).const_sub 1) (by positivity)
  rw [hder.deriv]
  grind

end HybridImproperPolarisationInAShort
